import Mathlib

/-!
# Net rate of CF₄ pyrolysis with radical scavenging

In a well-mixed gas at fixed temperature and pressure, CF₄ is held at concentration C0 and splits reversibly: CF₄ ⇌ CF₃ + F. The dissociation and recombination rate coefficients are kd and kr. Scavengers remove F and CF₃ irreversibly with constant first-order frequencies sF and sC. Without other reactions or radical transport, the steady net rate of CF₄ loss is rs = sF·sC/(2·kr)·(√(1 + 4·bs) − 1), where bs = kr·kd·C0/(sF·sC) is the recombination number. The escape fraction es = 2/(1 + √(1 + 4·bs)) is the ratio of net to gross dissociation.

In a variant, CF₃ is removed by hydroxyl with frequency sH and by oxygen atoms with frequency sO, the latter step releasing one F. A share φ = sO/(sH + sO) of the scavenged CF₃ then returns F, and the effective product sF·(sH + sO)/(1 + φ) replaces sF·sC.
-/

open Real

namespace NetRateOfCfPyrolysisWith

/-- The local reaction order in CF₄ of the steady net rate, (C0/rs)·∂rs/∂C0 at fixed rate coefficients and scavenging frequencies, equals 1/(2 − es). -/
theorem reaction_order_eq_inv_two_sub_escape_fraction (kd kr sF sC C0 bs es rs : ℝ) (hkd : 0 < kd) (hkr : 0 < kr) (hsF : 0 < sF) (hsC : 0 < sC)
    (hC0 : 0 < C0) (hne : rs ≠ 0) (hne1 : 2 - es ≠ 0) (ebs : bs = kr * kd * C0 / (sF * sC))
    (ees : es = 2 / (1 + √(1 + 4 * bs)))
    (ers : rs = sF * sC / (2 * kr) * (√(1 + 4 * bs) - 1)) :
    C0 * deriv (fun C0 ↦ sF * sC / (2 * kr) * (√(1 + 4 * (kr * kd * C0 / (sF * sC))) - 1)) C0 / rs = 1 / (2 - es) := by
  subst ers ees ebs
  have hder : HasDerivAt (fun C0 ↦ sF * sC / (2 * kr) * (√(1 + 4 * (kr * kd * C0 / (sF * sC))) - 1)) _ C0 :=
    (((((((hasDerivAt_id' _).const_mul (kr * kd)).div_const (sF * sC)).const_mul 4).const_add 1).sqrt (by positivity)).sub_const 1).const_mul (sF * sC / (2 * kr))
  rw [hder.deriv]
  grind

/-- When a share φ = sO/(sH + sO) of the scavenged CF₃ returns F, the effective scavenging product sF·(sH + sO)/(1 + φ) equals sF·(sH + sO²/(sH + 2·sO)). -/
theorem effective_scavenging_product_with_fluorine_return (sF sH sO : ℝ) (hsF : 0 < sF) (hsH : 0 < sH) (hsO : 0 < sO) :
    sF * (sH + sO) / (1 + sO / (sH + sO)) = sF * (sH + sO ^ 2 / (sH + 2 * sO)) := by
  field_simp
  ring

end NetRateOfCfPyrolysisWith
